import Mathlib

/-!
# Capture of a dissolved metal by fixed sinks during cooling

A metal dissolved in a host crystal is captured by fixed spherical sinks of radius p. Each sink is assumed to draw the steady diffusion current of an isolated sphere. The concentration equals the solubility at the sink surface, and at distance r from the centre the excess over the solubility is the fraction 1 − p/r of its value far away.

The crystal cools so that β = 1/(k_B T) rises linearly with time t: β = b0 + bb·t, where b0 is the initial value of β and bb = dβ/dt. The capture rate follows the Arrhenius law k = kk·exp(−ee·β), with constant prefactor kk and constant migration energy ee. The remaining exposure to capture, the integral of k over all times after t, is u = k/(ee·bb). All variables in the theorems are positive.
-/

open Real

namespace CaptureOfADissolvedMetalBy

/-- For the normalised steady concentration profile 1 − p/r around a spherical sink, r² times the radial gradient equals the sink radius p, independently of r. -/
theorem radius_sq_mul_profile_gradient_eq_sink_radius (r p : ℝ) (hr : 0 < r) (hp : 0 < p) :
    r ^ 2 * deriv (fun r ↦ 1 - p / r) r = p := by
  have hder : HasDerivAt (fun r ↦ 1 - p / r) _ r :=
    ((hasDerivAt_const _ p).fun_div (hasDerivAt_id' _) (by positivity)).const_sub 1
  rw [hder.deriv]
  field_simp
  ring

/-- When 1/T rises linearly in time, the remaining exposure u = k/(ee·bb) has the time derivative −k, where k = kk·exp(−ee·(b0 + bb·t)) is the capture rate. -/
theorem remaining_exposure_deriv_eq_neg_capture_rate (t kk ee bb b0 : ℝ) (ht : 0 < t) (hkk : 0 < kk) (hee : 0 < ee) (hbb : 0 < bb)
    (hb0 : 0 < b0) :
    deriv (fun t ↦ kk * exp ((-ee) * (b0 + bb * t)) / (ee * bb)) t = (-kk) * exp ((-ee) * (b0 + bb * t)) := by
  have hder : HasDerivAt (fun t ↦ kk * exp ((-ee) * (b0 + bb * t)) / (ee * bb)) _ t :=
    (((((hasDerivAt_id' _).const_mul bb).const_add b0).const_mul (-ee)).exp.const_mul kk).div_const (ee * bb)
  rw [hder.deriv]
  field_simp

end CaptureOfADissolvedMetalBy
